import Mathlib

/-!
# Spin current and switching power of a spin Hall channel under a magnetic layer

A spin Hall channel of thickness th and resistivity rh lies under a magnetic layer of thickness tf and resistivity rf. Both layers carry the same in-plane electric field ee and conduct in parallel. The spin Hall angle of the channel is sg · rh, where the spin Hall conductivity sg is constant, and a fixed fraction tr of the spin current enters the magnet. Switching requires a fixed absorbed spin current density jj, which the channel alone supplies, so the critical field is jj / (tr · sg). Spin currents are in charge units (2e/ħ times the angular-momentum current), and all signs are chosen positive.
-/

open Real

namespace SpinCurrentAndSwitchingPowerOf

/-- The derivative of the absorbed spin current density with respect to the in-plane field is the absorbed fraction times the spin Hall conductivity, whatever the channel resistivity. -/
theorem deriv_absorbed_spin_current_wrt_field (tr sg rh ee : ℝ) (htr : 0 < tr) (hsg : 0 < sg) (hrh : 0 < rh) (hee : 0 < ee) :
    deriv (fun ee ↦ tr * (sg * rh) * (ee / rh)) ee = tr * sg := by
  have hder : HasDerivAt (fun ee ↦ tr * (sg * rh) * (ee / rh)) _ ee :=
    ((hasDerivAt_id' _).div_const rh).const_mul (tr * (sg * rh))
  rw [hder.deriv]
  field_simp

/-- The derivative of the Joule power per area at the critical field with respect to the channel resistivity is minus the squared critical field times the channel thickness, divided by the squared channel resistivity. -/
theorem deriv_switching_power_wrt_channel_resistivity (jj tr sg rh rf th tf : ℝ) (hjj : 0 < jj) (htr : 0 < tr) (hsg : 0 < sg) (hrh : 0 < rh)
    (hrf : 0 < rf) (hth : 0 < th) (htf : 0 < tf) :
    deriv (fun rh ↦ (jj / (tr * sg)) ^ 2 * (th / rh + tf / rf)) rh = (-(jj / (tr * sg)) ^ 2) * th / rh ^ 2 := by
  have hder : HasDerivAt (fun rh ↦ (jj / (tr * sg)) ^ 2 * (th / rh + tf / rf)) _ rh :=
    (((hasDerivAt_const _ th).fun_div (hasDerivAt_id' _) (by positivity)).add_const (tf / rf)).const_mul ((jj / (tr * sg)) ^ 2)
  rw [hder.deriv]
  ring

end SpinCurrentAndSwitchingPowerOf
